import Mathlib

/-!
# Neutralised Electron Beam Modes

A cold electron beam of density n₀ and velocity v₀ crosses a gap of length L through fixed, uniform neutralising ions. It enters unmodulated. Small perturbations n₁ of the density, v₁ of the velocity and φ₁ of the potential vary in time as exp(γt), with γ real and positive; the potential perturbation is zero at the entrance. Electrons have charge −e and mass m, and ωₚ = √(n₀e²/(ε₀m)).

x is the distance from the entrance divided by L, s = γL/v₀ and a = ωₚL/v₀. At x, Nx is n₁/n₀, Ux is v₁/v₀, and dPhi is the derivative of eφ₁/(mv₀²) with respect to x. The time factor and a common constant amplitude are left out, so that Nx = exp(−s x) sin(a x).
-/

open Real

namespace NeutralisedElectronBeamModes

/-- For the explicit profiles of Ux and Nx, the x-derivative of Ux equals −s Nx minus the x-derivative of Nx. This is the linearised continuity equation in scaled form. -/
theorem mode_profiles_satisfy_linearised_continuity (x s a Nx : ℝ) (hx : 0 < x) (hs : 0 < s) (ha : 0 < a)
    (eNx : Nx = exp ((-s) * x) * sin (a * x)) :
    deriv (fun x ↦ (-a) * (exp ((-s) * x) * (a * sin (a * x) - s * cos (a * x)) + s) / (s ^ 2 + a ^ 2)) x = (-s) * Nx - deriv (fun x ↦ exp ((-s) * x) * sin (a * x)) x := by
  subst eNx
  have hder1 : HasDerivAt (fun x ↦ (-a) * (exp ((-s) * x) * (a * sin (a * x) - s * cos (a * x)) + s) / (s ^ 2 + a ^ 2)) _ x :=
    (((((hasDerivAt_id' _).const_mul (-s)).exp.fun_mul ((((hasDerivAt_id' _).const_mul a).sin.const_mul a).fun_sub (((hasDerivAt_id' _).const_mul a).cos.const_mul s))).add_const s).const_mul (-a)).div_const (s ^ 2 + a ^ 2)
  have hder2 : HasDerivAt (fun x ↦ exp ((-s) * x) * sin (a * x)) _ x :=
    ((hasDerivAt_id' _).const_mul (-s)).exp.fun_mul ((hasDerivAt_id' _).const_mul a).sin
  rw [hder1.deriv, hder2.deriv]
  field_simp
  ring

/-- For the explicit profiles of Ux and dPhi, s Ux plus the x-derivative of Ux equals dPhi. This is the linearised momentum equation of the electrons in scaled form. -/
theorem mode_profiles_satisfy_linearised_momentum (x s a Ux dPhi : ℝ) (hx : 0 < x) (hs : 0 < s) (ha : 0 < a)
    (eUx : Ux = (-a) * (exp ((-s) * x) * (a * sin (a * x) - s * cos (a * x)) + s) / (s ^ 2 + a ^ 2))
    (edPhi : dPhi = (-a) + a ^ 2 * (a - exp ((-s) * x) * (s * sin (a * x) + a * cos (a * x))) / (s ^ 2 + a ^ 2)) :
    s * Ux + deriv (fun x ↦ (-a) * (exp ((-s) * x) * (a * sin (a * x) - s * cos (a * x)) + s) / (s ^ 2 + a ^ 2)) x = dPhi := by
  subst edPhi eUx
  have hder : HasDerivAt (fun x ↦ (-a) * (exp ((-s) * x) * (a * sin (a * x) - s * cos (a * x)) + s) / (s ^ 2 + a ^ 2)) _ x :=
    (((((hasDerivAt_id' _).const_mul (-s)).exp.fun_mul ((((hasDerivAt_id' _).const_mul a).sin.const_mul a).fun_sub (((hasDerivAt_id' _).const_mul a).cos.const_mul s))).add_const s).const_mul (-a)).div_const (s ^ 2 + a ^ 2)
  rw [hder.deriv]
  field_simp
  ring

/-- For the explicit profiles of dPhi and Nx, the x-derivative of dPhi equals a² Nx. This is Poisson's equation for the perturbations in scaled form. -/
theorem mode_profiles_satisfy_poisson (x s a Nx : ℝ) (hx : 0 < x) (hs : 0 < s) (ha : 0 < a)
    (eNx : Nx = exp ((-s) * x) * sin (a * x)) :
    deriv (fun x ↦ (-a) + a ^ 2 * (a - exp ((-s) * x) * (s * sin (a * x) + a * cos (a * x))) / (s ^ 2 + a ^ 2)) x = a ^ 2 * Nx := by
  subst eNx
  have hder : HasDerivAt (fun x ↦ (-a) + a ^ 2 * (a - exp ((-s) * x) * (s * sin (a * x) + a * cos (a * x))) / (s ^ 2 + a ^ 2)) _ x :=
    ((((((hasDerivAt_id' _).const_mul (-s)).exp.fun_mul ((((hasDerivAt_id' _).const_mul a).sin.const_mul s).fun_add (((hasDerivAt_id' _).const_mul a).cos.const_mul a))).const_sub a).const_mul (a ^ 2)).div_const (s ^ 2 + a ^ 2)).const_add (-a)
  rw [hder.deriv]
  field_simp
  ring

end NeutralisedElectronBeamModes
